import Mathlib

/-!
# Pairing of deuterium on Si(100) dimers and the interdimer desorption channels

Deuterium atoms sit on the surface dimers of Si(100)-(2×1), at most one atom on each of the two ends of a dimer. The dimers are independent of each other and their populations are in equilibrium. D₂ desorbs from two occupied facing ends of adjacent dimers; the channels 2H, 3H and 4H are named after the number of atoms that the two dimers hold before desorption.

An empty dimer has statistical weight 1, and z is the weight of a dimer with one atom at a specified end. The Boltzmann factor of pairing is b = exp(ε/k_BT), where ε is the energy by which two atoms on one dimer lie below two atoms on separate dimers. Q is the sum of the weights of a dimer, d0, d1 and d2 are the fractions of dimers with zero, one and two atoms, and th is the coverage, the number of atoms divided by the number of dimer ends.
-/

open Real

namespace PairingOfDeuteriumOnSiDimers

/-- The fractions of empty and doubly occupied dimers, multiplied together and divided by the square of the fraction of singly occupied dimers, give a quarter of the Boltzmann factor of pairing. -/
theorem mass_action_law_for_pairing (z b Q d0 d1 d2 : ℝ) (hz : 0 < z) (hb : 0 < b) (eQ : Q = 1 + 2 * z + b * z ^ 2)
    (ed0 : d0 = 1 / Q) (ed1 : d1 = 2 * z / Q) (ed2 : d2 = b * z ^ 2 / Q) :
    d0 * d2 / d1 ^ 2 = b / 4 := by
  subst ed2 ed1 ed0 eQ
  field_simp
  ring

/-- The probabilities that a facing pair of ends is fully occupied in the 2H, 3H and 4H configurations add up to the square of the coverage. -/
theorem channel_probabilities_sum_to_coverage_sq (z b Q d1 d2 th : ℝ) (hz : 0 < z) (hb : 0 < b) (eQ : Q = 1 + 2 * z + b * z ^ 2)
    (ed1 : d1 = 2 * z / Q) (ed2 : d2 = b * z ^ 2 / Q) (eth : th = d1 / 2 + d2) :
    (d1 / 2) ^ 2 + d1 * d2 + d2 ^ 2 = th ^ 2 := by
  subst eth ed2 ed1 eQ
  ring

/-- The derivative of ln Q with respect to ln z, at fixed b, equals twice the coverage, which is the mean number of atoms per dimer. -/
theorem log_derivative_of_weight_sum_eq_two_coverage (z b Q d1 d2 th : ℝ) (hz : 0 < z) (hb : 0 < b) (eQ : Q = 1 + 2 * z + b * z ^ 2)
    (ed1 : d1 = 2 * z / Q) (ed2 : d2 = b * z ^ 2 / Q) (eth : th = d1 / 2 + d2) :
    z * deriv (fun z ↦ log (1 + 2 * z + b * z ^ 2)) z = 2 * th := by
  subst eth ed2 ed1 eQ
  have hder : HasDerivAt (fun z ↦ log (1 + 2 * z + b * z ^ 2)) _ z :=
    ((((hasDerivAt_id' _).const_mul 2).const_add 1).fun_add (((hasDerivAt_id' _).fun_pow 2).const_mul b)).log (by positivity)
  rw [hder.deriv]
  ring

end PairingOfDeuteriumOnSiDimers
